# The derivative of an occupied-level projector couples only occupied with empty levels, and a gap $g$ bounds its norm by $\|H'\|_F/g$

To get the first-order change of an idempotent one-electron density matrix under a perturbation, I divide the occupied–empty elements of the perturbation by level differences and set the other two blocks to zero. I do this even when levels within a block are degenerate.

Suppose real matrices $H(t)$ and $P(t)$ are differentiable at $t=0$, with $P^2=P$ and $HP=PH$ near $0$. Let $H(0)=\mathrm{diag}(e)$, let $P(0)$ project on an index set $O$, and let $|e_i-e_a|\ge g>0$ for $i\in O$, $a\notin O$. I believe that this recipe then gives $P'(0)$, with Frobenius norm at most $\|H'(0)\|_F/g$. Can this be proved rigorously and checked by machine?

## Differentiating idempotency and commutation

Yes. Write $V=H'(0)$, $X=P'(0)$, $D=\mathrm{diag}(e)$ and $P_0=P(0)$, with occupations $f_i=1$ for $i\in O$ and $f_i=0$ otherwise. The product rule, with the order of factors kept, turns the two constraints into

$$XP_0+P_0X=X,\qquad VP_0+DX=XD+P_0V.$$

In entries these read

$$(f_i+f_j-1)X_{ij}=0,\qquad (e_i-e_j)X_{ij}=(f_i-f_j)V_{ij}.$$

If $i$ and $j$ are both occupied or both empty, the first equation gives $X_{ij}=0$. No level difference within a block is divided by, so degeneracies there do no harm. For $i$ occupied and $a$ empty, the second equation gives

$$X_{ia}=\frac{V_{ia}}{e_i-e_a},\qquad X_{ai}=\frac{-V_{ai}}{e_a-e_i}=\frac{V_{ai}}{e_i-e_a}.$$

Each of these entries satisfies $X_{ij}^2\le V_{ij}^2/g^2$, and the entries in the diagonal blocks satisfy it trivially. Summing over $i,j$ and taking the root gives $\|X\|_F\le\|V\|_F/g$.

## The hypotheses in Lean

The main theorem is `projector_derivative`. `MatrixDeriv` means differentiability entry by entry at one point, and `H'` and `P'` are the matrices of derivatives at 0. The quantifier `∀ᶠ t in 𝓝 (0 : ℝ)` requires a constraint only in some neighbourhood of 0. `occProj O` is the diagonal matrix of occupations, and `frob` is the root of the sum of squared entries.

The number `g` is a lower bound on the separation between occupied and empty levels. The occupied levels need not be the lowest, and neither $H$ nor $P$ need be symmetric. If `O` is empty or contains every index, the theorem gives $P'(0)=0$.

The matrices are real and finite, and the basis is a fixed one in which $H(0)$ is diagonal. The existence and differentiability of $P(t)$ are assumed, not derived from the gap. For non-interacting electrons, if this basis is orthonormal and each level is either full or empty, the result is the first-order response of the density matrix per spin channel. In a self-consistent calculation $H'$ would itself depend on $P'$, and the theorem does not solve that coupled problem.

```lean
import Mathlib

open Matrix Topology

namespace ProjectorResponse

noncomputable section

variable {n : Type*}

/-- The matrix function `A` has derivative `A'` at `t`, entry by entry. -/
def MatrixDeriv (A : ℝ → Matrix n n ℝ) (A' : Matrix n n ℝ) (t : ℝ) : Prop :=
  ∀ i j, HasDerivAt (fun s => A s i j) (A' i j) t

variable [Fintype n]

/-- The Frobenius norm of a real matrix. -/
def frob (A : Matrix n n ℝ) : ℝ := √(∑ i, ∑ j, A i j ^ 2)

/-- The product rule for matrix functions, with the order of the factors kept. -/
theorem matrixDeriv_mul {A B : ℝ → Matrix n n ℝ} {A' B' : Matrix n n ℝ} {t : ℝ}
    (hA : MatrixDeriv A A' t) (hB : MatrixDeriv B B' t) :
    MatrixDeriv (fun s => A s * B s) (A' * B t + A t * B') t := by
  intro i j
  simp only [Matrix.add_apply, Matrix.mul_apply, ← Finset.sum_add_distrib]
  exact HasDerivAt.fun_sum fun k _ => (hA i k).fun_mul (hB k j)

variable [DecidableEq n]

/-- The projector on the occupied index set `O`. -/
def occProj (O : Finset n) : Matrix n n ℝ :=
  Matrix.diagonal fun i => if i ∈ O then 1 else 0

/-- The first-order response of the projector to a perturbation `V`, for levels `e` such that
no occupied level equals an empty one. -/
def response (e : n → ℝ) (O : Finset n) (V : Matrix n n ℝ) : Matrix n n ℝ := fun i j =>
  if i ∈ O then (if j ∈ O then 0 else V i j / (e i - e j))
  else (if j ∈ O then V i j / (e j - e i) else 0)

/-- If no occupied level equals an empty one, the linearised idempotency and commutation
equations have exactly one solution, the response matrix. -/
theorem response_equations_iff {e : n → ℝ} {O : Finset n} {V X : Matrix n n ℝ}
    (hgap : ∀ i ∈ O, ∀ a ∉ O, e i ≠ e a) :
    (X * occProj O + occProj O * X = X ∧
      V * occProj O + Matrix.diagonal e * X = X * Matrix.diagonal e + occProj O * V) ↔
    X = response e O V := by
  constructor
  · rintro ⟨h1, h2⟩
    ext i j
    have h1 := congrFun (congrFun h1 i) j
    have h2 := congrFun (congrFun h2 i) j
    simp only [occProj, Matrix.add_apply, Matrix.mul_diagonal, Matrix.diagonal_mul] at h1 h2
    -- idempotency settles the diagonal blocks, commutation the off-diagonal ones
    by_cases hi : i ∈ O <;> by_cases hj : j ∈ O <;>
      simp only [response, hi, hj, ↓reduceIte] at h1 h2 ⊢
    · linarith
    · rw [eq_div_iff (sub_ne_zero.mpr (hgap i hi j hj))]
      linear_combination h2
    · rw [eq_div_iff (sub_ne_zero.mpr (hgap j hj i hi))]
      linear_combination (-1) * h2
    · linarith
  · rintro rfl
    constructor
    · ext i j
      by_cases hi : i ∈ O <;> by_cases hj : j ∈ O <;> simp [occProj, response, hi, hj]
    · ext i j
      simp only [occProj, Matrix.add_apply, Matrix.mul_diagonal, Matrix.diagonal_mul]
      by_cases hi : i ∈ O <;> by_cases hj : j ∈ O <;>
        simp only [response, hi, hj, ↓reduceIte]
      · ring
      · have h := div_mul_cancel₀ (V i j) (sub_ne_zero.mpr (hgap i hi j hj))
        linear_combination h
      · have h := div_mul_cancel₀ (V i j) (sub_ne_zero.mpr (hgap j hj i hi))
        linear_combination (-1) * h
      · ring

/-- If occupied and empty levels are at least `g > 0` apart, the Frobenius norm of the response
is at most that of the perturbation divided by `g`. -/
theorem frob_response_le {e : n → ℝ} {O : Finset n} {g : ℝ} (hg : 0 < g)
    (hgap : ∀ i ∈ O, ∀ a ∉ O, g ≤ |e i - e a|) (V : Matrix n n ℝ) :
    frob (response e O V) ≤ frob V / g := by
  have key : ∀ v d : ℝ, g ≤ |d| → (v / d) ^ 2 * g ^ 2 ≤ v ^ 2 := by
    intro v d h
    have hd : d ≠ 0 := abs_pos.mp (hg.trans_le h)
    calc (v / d) ^ 2 * g ^ 2 ≤ (v / d) ^ 2 * |d| ^ 2 := by gcongr
      _ = v ^ 2 := by rw [sq_abs, ← mul_pow, div_mul_cancel₀ _ hd]
  rw [le_div_iff₀ hg]
  refine (le_abs_self _).trans (Real.abs_le_sqrt ?_)
  -- compare the two sums of squares entry by entry
  rw [frob, mul_pow, Real.sq_sqrt (by positivity), Finset.sum_mul]
  refine Finset.sum_le_sum fun i _ => ?_
  rw [Finset.sum_mul]
  refine Finset.sum_le_sum fun j _ => ?_
  by_cases hi : i ∈ O <;> by_cases hj : j ∈ O <;> simp only [response, hi, hj, ↓reduceIte]
  · linarith [sq_nonneg (V i j)]
  · exact key _ _ (hgap i hi j hj)
  · exact key _ _ (hgap j hj i hi)
  · linarith [sq_nonneg (V i j)]

variable {H P : ℝ → Matrix n n ℝ} {H' P' : Matrix n n ℝ} {e : n → ℝ} {O : Finset n}

/-- Let `P(t)` be idempotent and commute with `H(t)` near `t = 0`, both differentiable at 0, with
`H(0)` diagonal and `P(0)` the occupied projector. If no occupied level equals an empty one,
`P'(0)` is the response to `H'(0)`. -/
theorem deriv_eq_response (hH : MatrixDeriv H H' 0) (hP : MatrixDeriv P P' 0)
    (hidem : ∀ᶠ t in 𝓝 (0 : ℝ), P t * P t = P t)
    (hcomm : ∀ᶠ t in 𝓝 (0 : ℝ), H t * P t = P t * H t)
    (hH0 : H 0 = Matrix.diagonal e) (hP0 : P 0 = occProj O)
    (hgap : ∀ i ∈ O, ∀ a ∉ O, e i ≠ e a) : P' = response e O H' := by
  refine (response_equations_iff hgap).1 ⟨?_, ?_⟩
  · rw [← hP0]
    ext i j
    exact (matrixDeriv_mul hP hP i j).unique ((hP i j).congr_of_eventuallyEq
      (by exact hidem.mono fun t ht => congrFun (congrFun ht i) j))
  · rw [← hP0, ← hH0]
    ext i j
    exact (matrixDeriv_mul hH hP i j).unique ((matrixDeriv_mul hP hH i j).congr_of_eventuallyEq
      (by exact hcomm.mono fun t ht => congrFun (congrFun ht i) j))

/-- Let `P(t)` be idempotent and commute with `H(t)` near `t = 0`, both differentiable at 0, with
`H(0) = diag(e)`, `P(0)` the projector on `O`, and a gap of at least `g > 0` between levels in `O`
and outside. Then `P'(0)` vanishes in both diagonal blocks, its other entries are those of `H'(0)`
over level differences, and its Frobenius norm is at most that of `H'(0)` divided by `g`. -/
theorem projector_derivative {g : ℝ} (hH : MatrixDeriv H H' 0) (hP : MatrixDeriv P P' 0)
    (hidem : ∀ᶠ t in 𝓝 (0 : ℝ), P t * P t = P t)
    (hcomm : ∀ᶠ t in 𝓝 (0 : ℝ), H t * P t = P t * H t)
    (hH0 : H 0 = Matrix.diagonal e) (hP0 : P 0 = occProj O)
    (hg : 0 < g) (hgap : ∀ i ∈ O, ∀ a ∉ O, g ≤ |e i - e a|) :
    (∀ i ∈ O, ∀ j ∈ O, P' i j = 0) ∧ (∀ a ∉ O, ∀ b ∉ O, P' a b = 0) ∧
    (∀ i ∈ O, ∀ a ∉ O, P' i a = H' i a / (e i - e a) ∧ P' a i = H' a i / (e i - e a)) ∧
    frob P' ≤ frob H' / g := by
  have hne : ∀ i ∈ O, ∀ a ∉ O, e i ≠ e a := fun i hi a ha =>
    sub_ne_zero.mp (abs_pos.mp (hg.trans_le (hgap i hi a ha)))
  rw [deriv_eq_response hH hP hidem hcomm hH0 hP0 hne]
  refine ⟨?_, ?_, ?_, frob_response_le hg hgap H'⟩
  · intro i hi j hj
    simp only [response, hi, hj, ↓reduceIte]
  · intro a ha b hb
    simp only [response, ha, hb, ↓reduceIte]
  · intro i hi a ha
    constructor <;> simp only [response, hi, ha, ↓reduceIte]

/-- An orbital in a three-level system, rotating from the first level towards the second. -/
def orbital (t : ℝ) : Fin 3 → ℝ := ![Real.cos t, Real.sin t, 0]

/-- The projector on the rotating orbital. -/
def rotProj (t : ℝ) : Matrix (Fin 3) (Fin 3) ℝ := fun i j => orbital t i * orbital t j

/-- The matrix that couples the first two of three levels with unit strength. -/
def coupling : Matrix (Fin 3) (Fin 3) ℝ := !![0, 1, 0; 1, 0, 0; 0, 0, 0]

/-- For `g > 0`, the rotating projector `P(t)` and `H(t) = g P(t)`, with levels `g, 0, 0`, meet all
hypotheses of `projector_derivative`, and both sides of its norm bound equal `√2`. -/
theorem projector_derivative_witness {g : ℝ} (hg : 0 < g) :
    MatrixDeriv (fun t => g • rotProj t) (g • coupling) 0 ∧ MatrixDeriv rotProj coupling 0 ∧
    (∀ t, rotProj t * rotProj t = rotProj t) ∧
    (∀ t, (g • rotProj t) * rotProj t = rotProj t * (g • rotProj t)) ∧
    g • rotProj 0 = Matrix.diagonal ![g, 0, 0] ∧ rotProj 0 = occProj {0} ∧
    (∀ i ∈ ({0} : Finset (Fin 3)), ∀ a ∉ ({0} : Finset (Fin 3)),
      g ≤ |(![g, 0, 0] : Fin 3 → ℝ) i - (![g, 0, 0] : Fin 3 → ℝ) a|) ∧
    frob coupling = √2 ∧ frob (g • coupling) / g = √2 := by
  have hc : HasDerivAt (fun t => Real.cos t) 0 0 :=
    (Real.hasDerivAt_cos 0).congr_deriv (by simp)
  have hs : HasDerivAt (fun t => Real.sin t) 1 0 :=
    (Real.hasDerivAt_sin 0).congr_deriv (by simp)
  have hz : HasDerivAt (fun _ : ℝ => (0 : ℝ)) 0 0 := hasDerivAt_const _ _
  have hv : ∀ i, HasDerivAt (fun t => orbital t i) ((![0, 1, 0] : Fin 3 → ℝ) i) 0 := by
    intro i
    fin_cases i
    exacts [hc, hs, hz]
  have hR : MatrixDeriv rotProj coupling 0 := by
    intro i j
    refine ((hv i).fun_mul (hv j)).congr_deriv ?_
    fin_cases i <;> fin_cases j <;> simp [orbital, coupling]
  refine ⟨fun i j => (hR i j).const_mul g, hR, ?_, ?_, ?_, ?_, ?_, ?_, ?_⟩
  · intro t
    -- the orbital stays normalised
    have hn : orbital t 0 * orbital t 0 + orbital t 1 * orbital t 1
        + orbital t 2 * orbital t 2 = 1 := by
      change Real.cos t * Real.cos t + Real.sin t * Real.sin t + 0 * 0 = 1
      linear_combination Real.sin_sq_add_cos_sq t
    ext i j
    simp only [Matrix.mul_apply, Fin.sum_univ_three, rotProj]
    linear_combination orbital t i * orbital t j * hn
  · intro t
    rw [Matrix.smul_mul, Matrix.mul_smul]
  · ext i j
    fin_cases i <;> fin_cases j <;> simp [rotProj, orbital]
  · ext i j
    fin_cases i <;> fin_cases j <;> simp [rotProj, orbital, occProj]
  · intro i hi a ha
    obtain rfl := Finset.mem_singleton.mp hi
    fin_cases a
    · simp at ha
    · simp [le_abs_self]
    · simp [le_abs_self]
  · have h : ∑ i, ∑ j, coupling i j ^ 2 = 2 := by
      simp [coupling, Fin.sum_univ_three]
      norm_num
    rw [frob, h]
  · have h : ∑ i, ∑ j, (g • coupling) i j ^ 2 = g ^ 2 * 2 := by
      simp [coupling, Fin.sum_univ_three]
      ring
    rw [frob, h, Real.sqrt_mul (sq_nonneg g), Real.sqrt_sq hg.le,
      mul_div_cancel_left₀ _ hg.ne']

end

end ProjectorResponse
```

```lean
#print axioms ProjectorResponse.projector_derivative
```

```
'ProjectorResponse.projector_derivative' depends on axioms: [propext, Classical.choice, Quot.sound]
```

## From the two linear equations to the bound

`matrixDeriv_mul` is the product rule, applied to each term of the sum that defines a matrix entry.

`response_equations_iff` solves the two linear equations. Its `by_cases` steps split the entries into the four blocks: `linarith` settles the diagonal ones from idempotency, and `eq_div_iff` with `linear_combination` solves the commutation equation in the others. The converse direction checks that the explicit matrix `response` satisfies both equations, so it is their only solution. This needs only $e_i\ne e_a$ between occupied and empty levels.

`frob_response_le` proves the norm bound. Its inequality `key` says that $(v/d)^2g^2\le v^2$ when $|d|\ge g$, and `Finset.sum_le_sum` adds up the entries.

`deriv_eq_response` differentiates the constraints. The two sides of each constraint agree near 0, so `congr_of_eventuallyEq` transfers the derivative from one to the other, and `unique` equates the results. `projector_derivative` then deduces $e_i\ne e_a$ from the gap, reads off the blocks and adds the bound.

`projector_derivative_witness` supplies an example for every $g>0$: the projector on the normalised orbital $(\cos t,\sin t,0)$, with $H(t)=gP(t)$. The levels at $t=0$ are $g,0,0$, so the two empty ones are degenerate. All hypotheses are met and both sides of the norm bound equal $\sqrt2$, so the factor $1/g$ cannot be improved in general. Here the occupied level lies above the empty ones; the choice $H(t)=-gP(t)$ puts it below them and gives the same two norms.
